import Mathlib

/-!
# Parabolic growth of a fluoride layer and the ambipolar conductivity

A planar, compact fluoride layer grows on a metal by inward transport of F⁻, with a compensating electronic current and no net current. The ionic conductivity si and the electronic conductivity se are constant and combine into the ambipolar conductivity σₐ = si·se/(si + se). Further, q is the elementary charge, w the layer volume per F atom, and D the constant fall in F-atom chemical potential from the gas face to the metal face. The time is t, and X0 is the thickness at t = 0. With local equilibrium, the thickness X obeys the rate law dX/dt = w·σₐ·D/(q²·X). The parabolic constant is Ksym = 2·w·σₐ·D/q², proportional to σₐ. All these quantities are taken as positive, and log is the natural logarithm.
-/

open Real

namespace ParabolicGrowthOfAFluorideLayer

/-- For positive initial thickness X0 and t > 0, the thickness X = √(X0² + Ksym·t) grows at the rate dX/dt = w·σₐ·D/(q²·X). -/
theorem parabolic_thickness_satisfies_rate_law (si se q w D X0 t Ksym : ℝ) (hsi : 0 < si) (hse : 0 < se) (hq : 0 < q) (hw : 0 < w)
    (hD : 0 < D) (hX0 : 0 < X0) (ht : 0 < t)
    (eKsym : Ksym = 2 * w * (si * se / (si + se)) * D / q ^ 2) :
    deriv (fun t ↦ √(X0 ^ 2 + 2 * w * (si * se / (si + se)) * D / q ^ 2 * t)) t = w * (si * se / (si + se)) * D / (q ^ 2 * √(X0 ^ 2 + Ksym * t)) := by
  subst eKsym
  have hder : HasDerivAt (fun t ↦ √(X0 ^ 2 + 2 * w * (si * se / (si + se)) * D / q ^ 2 * t)) _ t :=
    (((hasDerivAt_id' _).const_mul (2 * w * (si * se / (si + se)) * D / q ^ 2)).const_add (X0 ^ 2)).sqrt (by positivity)
  rw [hder.deriv]
  ring

/-- At fixed ionic conductivity, the logarithmic derivative of the ambipolar conductivity with respect to the electronic conductivity, se·∂(ln σₐ)/∂se, equals si/(si + se). -/
theorem log_sensitivity_of_ambipolar_to_electronic_conductivity (si se : ℝ) (hsi : 0 < si) (hse : 0 < se) :
    se * deriv (fun se ↦ log (si * se / (si + se))) se = si / (si + se) := by
  have hder : HasDerivAt (fun se ↦ log (si * se / (si + se))) _ se :=
    (((hasDerivAt_id' _).const_mul si).fun_div ((hasDerivAt_id' _).const_add si) (by positivity)).log (by positivity)
  rw [hder.deriv]
  field_simp
  ring

/-- At fixed electronic conductivity, the logarithmic derivative of the ambipolar conductivity with respect to the ionic conductivity, si·∂(ln σₐ)/∂si, equals se/(si + se). -/
theorem log_sensitivity_of_ambipolar_to_ionic_conductivity (si se : ℝ) (hsi : 0 < si) (hse : 0 < se) :
    si * deriv (fun si ↦ log (si * se / (si + se))) si = se / (si + se) := by
  have hder : HasDerivAt (fun si ↦ log (si * se / (si + se))) _ si :=
    (((hasDerivAt_id' _).mul_const se).fun_div ((hasDerivAt_id' _).add_const se) (by positivity)).log (by positivity)
  rw [hder.deriv]
  field_simp
  ring

end ParabolicGrowthOfAFluorideLayer
